import Mathlib

/-!
# Early breakdown of magnetic tunnel junctions with a cell-to-cell voltage spread

Magnetic tunnel junctions break down with Weibull slope β. The natural logarithm of their characteristic life is linear in barrier voltage, with slope −γ. Cells are labelled by a standard normal variable z. For Gaussian voltages with standard deviation s, a cell's cumulative hazard relative to the median cell is a = exp(wz), where w = βγs. k is the order of the population moment ⟨aᵏ⟩. Early failures are enhanced by the factor ⟨a⟩.

Let the spread arise from a lognormal junction resistance (median R₀, standard deviation ρ of its logarithm) in series with a fixed resistance Rₛ. Expanding the voltage divider to second order, with s taken from the linear term, gives a = exp(wz + kk·z²/2). Here kk = wρ(1 − 2p) is the curvature parameter and p = R₀/(R₀ + Rₛ). For kk < 1, ⟨a⟩ = exp[w²/(2(1 − kk))]/√(1 − kk). As a differentiation variable, kk is written y.
-/

open Real

namespace EarlyBreakdownOfMagneticTunnelJunctions

/-- For positive w and k, the exponent −z²/2 + kwz of the Gaussian-weighted k-th power of the hazard factor equals −(z − kw)²/2 + k²w²/2, a Gaussian exponent centred at kw plus a constant. -/
theorem complete_square_in_hazard_moment_exponent (z w k : ℝ) (hw : 0 < w) (hk : 0 < k) :
    (-z ^ 2) / 2 + k * w * z = (-(z - k * w) ^ 2) / 2 + k ^ 2 * w ^ 2 / 2 := by
  ring

/-- For positive w and positive kk ≠ 1, the exponent wz + kk·z²/2 − z²/2 of the Gaussian-weighted hazard factor with divider curvature equals −(1 − kk)/2 times the square of z − w/(1 − kk), plus the constant w²/(2(1 − kk)). -/
theorem complete_square_with_divider_curvature (z w kk : ℝ) (hw : 0 < w) (hkk : 0 < kk) (hne : 1 - kk ≠ 0) (hne1 : 2 * (1 - kk) ≠ 0) :
    w * z + kk * z ^ 2 / 2 - z ^ 2 / 2 = (-(1 - kk)) / 2 * (z - w / (1 - kk)) ^ 2 + w ^ 2 / (2 * (1 - kk)) := by
  field_simp
  ring

/-- For positive w, the expression −ln(1 − y)/2 + w²/(2(1 − y)) for the logarithm of the enhancement factor has derivative (1 + w²)/2 with respect to the curvature parameter y at y = 0. -/
theorem deriv_log_enhancement_at_zero_curvature (w : ℝ) (hw : 0 < w) :
    deriv (fun y ↦ (-log (1 - y)) / 2 + w ^ 2 / (2 * (1 - y))) 0 = (1 + w ^ 2) / 2 := by
  have hder : HasDerivAt (fun y ↦ (-log (1 - y)) / 2 + w ^ 2 / (2 * (1 - y))) _ 0 :=
    ((((hasDerivAt_id' _).const_sub 1).log (by positivity)).fun_neg.div_const 2).fun_add ((hasDerivAt_const _ (w ^ 2)).fun_div (((hasDerivAt_id' _).const_sub 1).const_mul 2) (by positivity))
  rw [hder.deriv]
  ring

end EarlyBreakdownOfMagneticTunnelJunctions
